import Mathlib

/-!
# Large particles in a slurry loop with pump and filter

Slurry circulates from a well-mixed tank of constant volume vs through a pump, then a filter, and back to the tank. Concentrations are numbers of large particles per unit volume. The pump raises the concentration of the slurry passing through it by gs, and the filter removes the fraction ys of the large particles reaching it and releases none. The lines hold no volume, and large particles neither settle, form nor break up in the tank.

The tank concentration is ci at time zero, and its steady value is cs. At time t it is csol for the constant volume flow qs, and cp for the pulsating volume flow qp = qs(1 − cos(w t)), which has mean qs and angular frequency w.
-/

open Real

namespace LargeParticlesInASlurryLoop

/-- At constant flow, the tank concentration that approaches its steady value exponentially in time satisfies the balance of large particles in the tank. -/
theorem constant_flow_concentration_satisfies_tank_balance (vs qs gs ys ci t cs csol : ℝ) (hvs : 0 < vs) (hqs : 0 < qs) (hgs : 0 < gs)
    (hys : 0 < ys) (hci : 0 < ci) (ht : 0 < t) (ecs : cs = (1 - ys) * gs / ys)
    (ecsol : csol = cs + (ci - cs) * exp ((-ys) * qs * t / vs)) :
    vs * deriv (fun t ↦ (1 - ys) * gs / ys + (ci - (1 - ys) * gs / ys) * exp ((-ys) * qs * t / vs)) t = qs * ((1 - ys) * (csol + gs) - csol) := by
  subst ecsol ecs
  have hder : HasDerivAt (fun t ↦ (1 - ys) * gs / ys + (ci - (1 - ys) * gs / ys) * exp ((-ys) * qs * t / vs)) _ t :=
    ((((hasDerivAt_id' _).const_mul ((-ys) * qs)).div_const vs).exp.const_mul (ci - (1 - ys) * gs / ys)).const_add ((1 - ys) * gs / ys)
  rw [hder.deriv]
  field_simp
  ring

/-- At time zero, the exponential expression for the tank concentration at constant flow equals the initial concentration. -/
theorem constant_flow_concentration_starts_at_initial_value (vs qs gs ys ci : ℝ) (hvs : 0 < vs) (hqs : 0 < qs) (hgs : 0 < gs) (hys : 0 < ys)
    (hci : 0 < ci) :
    (1 - ys) * gs / ys + (ci - (1 - ys) * gs / ys) * exp ((-ys) * qs * 0 / vs) = ci := by
  norm_num

/-- At the steady tank concentration, the filter removes as many large particles per unit volume of slurry as the pump adds. -/
theorem steady_filter_removal_equals_pump_production (gs ys cs : ℝ) (hgs : 0 < gs) (hys : 0 < ys) (ecs : cs = (1 - ys) * gs / ys) :
    ys * (cs + gs) = gs := by
  subst ecs
  field_simp
  ring

/-- For the pulsating flow, the tank concentration whose deviation from the steady value decays exponentially with the volume pumped satisfies the balance of large particles in the tank. -/
theorem pulsating_flow_concentration_satisfies_tank_balance (vs qs gs ys ci t w cs cp qp : ℝ) (hvs : 0 < vs) (hqs : 0 < qs) (hgs : 0 < gs)
    (hys : 0 < ys) (hci : 0 < ci) (ht : 0 < t) (hw : 0 < w) (ecs : cs = (1 - ys) * gs / ys)
    (ecp : cp = cs + (ci - cs) * exp ((-ys) * qs * (t - sin (w * t) / w) / vs))
    (eqp : qp = qs * (1 - cos (w * t))) :
    vs * deriv (fun t ↦ (1 - ys) * gs / ys + (ci - (1 - ys) * gs / ys) * exp ((-ys) * qs * (t - sin (w * t) / w) / vs)) t = qp * ((1 - ys) * (cp + gs) - cp) := by
  subst eqp ecp ecs
  have hder : HasDerivAt (fun t ↦ (1 - ys) * gs / ys + (ci - (1 - ys) * gs / ys) * exp ((-ys) * qs * (t - sin (w * t) / w) / vs)) _ t :=
    (((((hasDerivAt_id' _).fun_sub (((hasDerivAt_id' _).const_mul w).sin.div_const w)).const_mul ((-ys) * qs)).div_const vs).exp.const_mul (ci - (1 - ys) * gs / ys)).const_add ((1 - ys) * gs / ys)
  rw [hder.deriv]
  field_simp
  ring

end LargeParticlesInASlurryLoop
